import Mathlib

/-!
# Radiation Escaping from Grey Cavities

A cavity with opaque, isothermal, grey and diffuse walls is evacuated and radiates through flat openings into a black, isothermal chamber. The openings lie on the convex outline of the body, and ray optics applies. The wall has emissivity x and area Aw, and the openings have total area Ao. Of the diffuse radiation entering through the openings, a fraction f strikes a wall before it leaves. The fraction of radiation leaving the wall that escapes before striking a wall again is taken to be the same everywhere on the wall, and equals f·Ao/Aw.

One such cavity is a sphere of radius rs with a single flat circular opening. The opening replaces a spherical cap of height hc, measured along the axis of the cap.
-/

open Real

namespace RadiationEscapingFromGreyCavities

/-- Two expressions for the wall emission that finally escapes, per unit blackbody emissive power, are equal. One is the sum over successive reflections, and the other is the opening area times the absorptivity of the cavity. -/
theorem escaping_emission_eq_opening_area_mul_absorptivity (x f Aw Ao : ℝ) (hx : 0 < x) (hf : 0 < f) (hAw : 0 < Aw) (hAo : 0 < Ao)
    (hne : x + f * Ao / Aw * (1 - x) ≠ 0) (hne1 : 1 / f + Ao / Aw * (1 / x - 1) ≠ 0) :
    x * Aw * (f * Ao / Aw) / (x + f * Ao / Aw * (1 - x)) = Ao / (1 / f + Ao / Aw * (1 / x - 1)) := by
  field_simp

/-- For the spherical cavity, the wall area times the ratio of the missing cap's area to the full sphere's area equals the area of the flat circular opening. -/
theorem spherical_wall_area_mul_escape_fraction_eq_opening_area (rs hc : ℝ) (hrs : 0 < rs) (hhc : 0 < hc) :
    2 * π * rs * (2 * rs - hc) * (2 * π * rs * hc) / (4 * π * rs ^ 2) = π * (rs ^ 2 - (rs - hc) ^ 2) := by
  field_simp
  ring

end RadiationEscapingFromGreyCavities
